import Mathlib

/-!
# Electric field and background-permittivity term at a head-to-head ferroelectric domain wall

A planar head-to-head wall in a uniaxial ferroelectric is screened by a degenerate Thomas–Fermi electron gas. Pv is the local polarisation, Ps the polarisation magnitude in the distant domains, and u = Pv/Ps. The excess lattice free energy density is (bs/4)(Ps² − Pv²)² = (bs/4)Ps⁴(1 − u²)², where bs > 0 is the quartic Landau coefficient. The symbol es denotes the absolute background permittivity ε₀ε_b, vacuum included (SI units).

With gradient energy and the background term of the displacement neglected, the electron pressure equals the excess free energy density, and the electric field normal to the wall equals that density's derivative with respect to Pv. Expressed through u, this field is Eu = −bs·Ps³·u(1 − u²). The neglected background contribution to the pressure, (es/2)Eu², is evaluated with this field. Both theorems are stated for positive polarisation.
-/

open Real

namespace ElectricFieldAndBackgroundPermittivityTerm

/-- For positive bs, Ps and Pv, the derivative of the excess free energy density (bs/4)(Ps² − Pv²)² with respect to the polarisation Pv is −bs·Pv(Ps² − Pv²). -/
theorem double_well_free_energy_derivative (bs Ps Pv : ℝ) (hbs : 0 < bs) (hPs : 0 < Ps) (hPv : 0 < Pv) :
    deriv (fun Pv ↦ bs / 4 * (Ps ^ 2 - Pv ^ 2) ^ 2) Pv = (-bs) * Pv * (Ps ^ 2 - Pv ^ 2) := by
  have hder : HasDerivAt (fun Pv ↦ bs / 4 * (Ps ^ 2 - Pv ^ 2) ^ 2) _ Pv :=
    ((((hasDerivAt_id' _).fun_pow 2).const_sub (Ps ^ 2)).fun_pow 2).const_mul (bs / 4)
  rw [hder.deriv]
  ring

/-- For positive bs, Ps, es and u, and the field Eu = −bs·Ps³·u(1 − u²), the background term (es/2)Eu² divided by the excess free energy density (bs/4)Ps⁴(1 − u²)² equals 2·es·bs·Ps²·u², provided that this density is nonzero. -/
theorem background_term_to_excess_free_energy_ratio (bs Ps es u Eu : ℝ) (hbs : 0 < bs) (hPs : 0 < Ps) (hes : 0 < es) (hu : 0 < u)
    (hne : bs / 4 * Ps ^ 4 * (1 - u ^ 2) ^ 2 ≠ 0)
    (eEu : Eu = (-bs) * Ps ^ 3 * u * (1 - u ^ 2)) :
    es / 2 * Eu ^ 2 / (bs / 4 * Ps ^ 4 * (1 - u ^ 2) ^ 2) = 2 * es * bs * Ps ^ 2 * u ^ 2 := by
  subst eEu
  grind

end ElectricFieldAndBackgroundPermittivityTerm
